import Mathlib

/-!
# Energy and structure factor of a charged Bose fluid in the hypernetted-chain approximation

Charged spinless bosons move at zero temperature in a uniform neutralising background, in effective atomic units. A Jastrow wavefunction with the hypernetted-chain closure, elementary diagrams omitted, gives the energy per particle in terms of the pair distribution g and structure factor S. Its closure term has the wavenumber integrand −t(S−1)³/(4S). The weak-hole approximation replaces |∇√g|² by |∇g|²/4. For fermions, a Pauli term added to the potential is assumed.

The theorems concern one wavenumber k; Fourier transforms include a factor of density. The symbol tt is the free-particle energy t = k²/2, Sv is S(k), vt is the transformed pair potential ṽ, and S0v is the structure factor S₀ of free fermions; all are positive. The symbol wS is the transformed induced potential w̃ = −(t/2)(S−1)²(2S+1)/S², and ew is the weak-hole energy integrand ṽ(S−1)/2 + t(S−1)²/(4S).
-/

open Real

namespace EnergyAndStructureFactorOfA

/-- The derivative of the closure integrand −t(S−1)³/(4S) with respect to S is half the induced potential, w̃/2. -/
theorem closure_integrand_derivative_eq_half_induced_potential (tt Sv wS : ℝ) (htt : 0 < tt) (hSv : 0 < Sv)
    (ewS : wS = (-tt) / 2 * (Sv - 1) ^ 2 * (2 * Sv + 1) / Sv ^ 2) :
    deriv (fun Sv ↦ (-tt) / 4 * (Sv - 1) ^ 3 / Sv) Sv = wS / 2 := by
  subst ewS
  have hder : HasDerivAt (fun Sv ↦ (-tt) / 4 * (Sv - 1) ^ 3 / Sv) _ Sv :=
    ((((hasDerivAt_id' _).sub_const 1).fun_pow 3).const_mul ((-tt) / 4)).fun_div (hasDerivAt_id' _) (by positivity)
  rw [hder.deriv]
  ring

/-- The combination −t(S−1) − w̃, which the Euler–Lagrange equation identifies with the transformed particle–hole potential, equals (t/2)(1/S² − 1). -/
theorem particle_hole_potential_in_terms_of_structure_factor (tt Sv wS : ℝ) (htt : 0 < tt) (hSv : 0 < Sv)
    (ewS : wS = (-tt) / 2 * (Sv - 1) ^ 2 * (2 * Sv + 1) / Sv ^ 2) :
    (-tt) * (Sv - 1) - wS = tt / 2 * (1 / Sv ^ 2 - 1) := by
  subst ewS
  field_simp
  ring

/-- The potential term ṽ(S−1)/2, the weak-hole gradient term t(S−1)²/4 and the closure term −t(S−1)³/(4S) add up to the weak-hole energy integrand. -/
theorem three_energy_terms_sum_to_weak_hole_integrand (tt Sv vt ew : ℝ) (htt : 0 < tt) (hSv : 0 < Sv) (hvt : 0 < vt)
    (eew : ew = vt * (Sv - 1) / 2 + tt * (Sv - 1) ^ 2 / (4 * Sv)) :
    vt * (Sv - 1) / 2 + tt * (Sv - 1) ^ 2 / 4 - tt * (Sv - 1) ^ 3 / (4 * Sv) = ew := by
  subst eew
  field_simp
  ring

/-- The derivative of the weak-hole energy integrand with respect to S is half the difference between ṽ and (t/2)(1/S² − 1). -/
theorem weak_hole_integrand_derivative (tt Sv vt : ℝ) (htt : 0 < tt) (hSv : 0 < Sv) (hvt : 0 < vt) :
    deriv (fun Sv ↦ vt * (Sv - 1) / 2 + tt * (Sv - 1) ^ 2 / (4 * Sv)) Sv = (vt - tt / 2 * (1 / Sv ^ 2 - 1)) / 2 := by
  have hder : HasDerivAt (fun Sv ↦ vt * (Sv - 1) / 2 + tt * (Sv - 1) ^ 2 / (4 * Sv)) _ Sv :=
    ((((hasDerivAt_id' _).sub_const 1).const_mul vt).div_const 2).fun_add (((((hasDerivAt_id' _).sub_const 1).fun_pow 2).const_mul tt).fun_div ((hasDerivAt_id' _).const_mul 4) (by positivity))
  rw [hder.deriv]
  field_simp
  ring

/-- With the stationarity condition ṽ = (t/2)(1/S² − 1) inserted, the weak-hole energy integrand equals −(t/4)(1/S − 1)². -/
theorem weak_hole_integrand_at_stationary_point (tt Sv : ℝ) (htt : 0 < tt) (hSv : 0 < Sv) :
    tt / 2 * (1 / Sv ^ 2 - 1) * (Sv - 1) / 2 + tt * (Sv - 1) ^ 2 / (4 * Sv) = (-tt) / 4 * (1 / Sv - 1) ^ 2 := by
  field_simp
  ring

/-- Adding the Pauli term (t/2)(1/S₀² − 1) to ṽ in 1 + 2ṽ/t, the weak-hole boson expression for 1/S², gives (1 + 2S₀²ṽ/t)/S₀². -/
theorem inverse_square_structure_factor_with_pauli_term (tt vt S0v : ℝ) (htt : 0 < tt) (hvt : 0 < vt) (hS0v : 0 < S0v) :
    1 + 2 * (vt + tt / 2 * (1 / S0v ^ 2 - 1)) / tt = (1 + 2 * S0v ^ 2 * vt / tt) / S0v ^ 2 := by
  field_simp
  ring

end EnergyAndStructureFactorOfA
